import Mathlib

/-!
# Drift and diffusion of charge carriers in a depleted silicon layer

Independent charge carriers drift and diffuse in a depleted silicon layer. They are non-degenerate, and none are lost on the way.

For thermal equilibrium, x is the position, phi = a·x² the electrostatic potential with coefficient a, and −dphi/dx the field. A carrier has charge s·Q, with Q the elementary charge and s = ±1 its sign. Its mobility is mob, kT is the thermal energy, and n is the carrier density relative to its value at phi = 0. The diffusion coefficient is mob·kT/Q.

For the arrival times, carriers drift at constant speed v towards an absorbing collecting plane, with diffusion coefficient Dc. A reflecting back surface lies at distance b from that plane. From starting depth z, the mean arrival time is z/v − (Dc/v²)·(exp(−(b − z)·v/Dc) − exp(−b·v/Dc)).
-/

open Real

namespace DriftAndDiffusionOfChargeCarriers

/-- For Boltzmann-distributed carriers in the potential a·x², the drift flux equals the diffusion coefficient mob·kT/Q times the density gradient. -/
theorem drift_balances_diffusion_in_quadratic_potential (a s x mob Q kT phi n : ℝ) (hx : 0 < x) (hmob : 0 < mob) (hQ : 0 < Q) (hkT : 0 < kT)
    (ephi : phi = a * x ^ 2) (en : n = exp ((-s) * Q * phi / kT)) :
    s * mob * n * (-deriv (fun x ↦ a * x ^ 2) x) = mob * kT / Q * deriv (fun x ↦ exp ((-s) * Q * (a * x ^ 2) / kT)) x := by
  subst en ephi
  have hder1 : HasDerivAt (fun x ↦ a * x ^ 2) _ x :=
    ((hasDerivAt_id' _).fun_pow 2).const_mul a
  have hder2 : HasDerivAt (fun x ↦ exp ((-s) * Q * (a * x ^ 2) / kT)) _ x :=
    (((((hasDerivAt_id' _).fun_pow 2).const_mul a).const_mul ((-s) * Q)).div_const kT).exp
  rw [hder1.deriv, hder2.deriv]
  field_simp

/-- The expression for the mean arrival time is zero for a carrier that starts at the collecting plane. -/
theorem mean_arrival_time_zero_at_collecting_plane (Dc b v : ℝ) (hDc : 0 < Dc) (hb : 0 < b) (hv : 0 < v) :
    0 / v - Dc / v / v * (exp ((-(b - 0)) / (Dc / v)) - exp ((-b) / (Dc / v))) = 0 := by
  ring

end DriftAndDiffusionOfChargeCarriers
